import Mathlib

/-!
# Parabolic potential of a graded quantum well, with and without a uniform field

An electron moves along the growth axis of a graded InGaAs/InAlAs layer. Its effective mass ms is taken as uniform. The conduction-band edge rises quadratically from the center of the layer, by Vs in total at the two edges, and Ls is the full width of the layer between these edges. The position zs is measured from the center, on the positive side. For the well in a uniform electric field, the parabola is written with the angular frequency ws of the oscillator. There fs is the elementary charge times the field strength, with the field along the positive axis, so that the field adds the potential energy fs · zs. All these quantities are positive.
-/

open Real

namespace ParabolicPotentialOfAGradedQuantum

/-- The quadratically graded band edge Vs (2 zs / Ls)² equals the potential energy of a harmonic oscillator of mass ms whose squared angular frequency is 8 Vs / (ms Ls²). -/
theorem graded_band_edge_eq_oscillator_potential (Vs Ls ms zs : ℝ) (hVs : 0 < Vs) (hLs : 0 < Ls) (hms : 0 < ms) (hzs : 0 < zs) :
    Vs * (2 * zs / Ls) ^ 2 = ms * (8 * Vs / (ms * Ls ^ 2)) * zs ^ 2 / 2 := by
  field_simp
  ring

/-- The potential energy of the parabola with the uniform field equals that of the same parabola with its center moved by fs / (ms ws²) in the negative direction and its energy lowered by fs² / (2 ms ws²). -/
theorem parabola_in_uniform_field_eq_shifted_parabola (ms zs ws fs : ℝ) (hms : 0 < ms) (hzs : 0 < zs) (hws : 0 < ws) (hfs : 0 < fs) :
    ms * ws ^ 2 * zs ^ 2 / 2 + fs * zs = ms * ws ^ 2 * (zs + fs / (ms * ws ^ 2)) ^ 2 / 2 - fs ^ 2 / (2 * ms * ws ^ 2) := by
  field_simp
  ring

end ParabolicPotentialOfAGradedQuantum
